import Mathlib

/-!
# Body charge and drain current in a floating-body SOI MOSFET

In an n-channel silicon-on-insulator MOSFET without a body contact, source, body and drain form a parasitic npn transistor beside the surface channel. Channel and bipolar electrons are multiplied by the same factor mult near the drain. The holes created there enter the body and leave only by recombination; thermal generation is neglected. In transients the drain voltage is constant and the electron profile keeps its steady shape.

b is the bipolar current gain before multiplication, ich the constant channel current before multiplication, tau the electron lifetime in the body and t the time. The excess hole charge in the body is q0 at time zero and qt at time t; qs is the constant solution of its balance equation. w = (V/BV)^k, with drain-source voltage V, drain junction breakdown voltage BV and Miller exponent k; the Miller form of the multiplication factor is 1/(1 − w).
-/

open Real

namespace BodyChargeAndDrainCurrentIn

/-- For a loop gain b(mult − 1) other than 1, the body charge qs + (q0 − qs)·exp(−(1 − b(mult − 1))t/tau) satisfies the hole balance. Its time derivative equals the hole supply from multiplication minus the recombination current. -/
theorem stored_charge_solves_hole_balance (b mult ich t tau q0 qs qt : ℝ) (hb : 0 < b) (hmult : 0 < mult) (hich : 0 < ich)
    (ht : 0 < t) (htau : 0 < tau) (hq0 : 0 < q0) (hne : 1 - b * (mult - 1) ≠ 0)
    (eqs : qs = (mult - 1) * ich * tau / (1 - b * (mult - 1)))
    (eqt : qt = qs + (q0 - qs) * exp ((-(1 - b * (mult - 1))) * t / tau)) :
    deriv (fun t ↦ (mult - 1) * ich * tau / (1 - b * (mult - 1)) + (q0 - (mult - 1) * ich * tau / (1 - b * (mult - 1))) * exp ((-(1 - b * (mult - 1))) * t / tau)) t = (mult - 1) * (ich + b * qt / tau) - qt / tau := by
  subst eqt eqs
  have hder : HasDerivAt (fun t ↦ (mult - 1) * ich * tau / (1 - b * (mult - 1)) + (q0 - (mult - 1) * ich * tau / (1 - b * (mult - 1))) * exp ((-(1 - b * (mult - 1))) * t / tau)) _ t :=
    ((((hasDerivAt_id' _).const_mul (-(1 - b * (mult - 1)))).div_const tau).exp.const_mul (q0 - (mult - 1) * ich * tau / (1 - b * (mult - 1)))).const_add ((mult - 1) * ich * tau / (1 - b * (mult - 1)))
  rw [hder.deriv]
  grind

/-- With the Miller form M = 1/(1 − w) inserted, the expression M/(1 − b(M − 1)) for the steady ratio of drain current to channel current equals 1/(1 − (1 + b)w). -/
theorem current_ratio_with_miller_multiplication (b w : ℝ) (hb : 0 < b) (hw : 0 < w) (hne : 1 - b * (1 / (1 - w) - 1) ≠ 0)
    (hne1 : 1 - w ≠ 0) (hne2 : 1 - (1 + b) * w ≠ 0) :
    1 / (1 - w) / (1 - b * (1 / (1 - w) - 1)) = 1 / (1 - (1 + b) * w) := by
  field_simp
  ring

end BodyChargeAndDrainCurrentIn
